import Mathlib

/-!
# Degenerate Fermi gas: low-temperature free energy and thermal mass of a nonparabolic band

Non-interacting fermions are held at fixed particle number and volume, with a density of states smooth near the Fermi energy. Here tt is the thermal energy k_B·T; g0, g1, g2 are the density of states and its first and second energy derivatives at the Fermi energy. Two Sommerfeld-expansion expressions are premises: dl, the chemical potential minus the Fermi energy to order tt², and Fs, the free energy minus the ground-state energy to order tt⁴. The coefficient bb is π²(7·g2/(10·g0) − g1²/(2·g0²)).

The band theorems use ħ = 1 and an isotropic spin-1/2 band u(1 + aa·u) = kk²/(2·mm), with energy u, wave number kk, band-bottom mass mm and nonparabolicity aa. There are kk³/(3π²) states per volume below u. The thermal mass is the mass of the parabolic band with equal Fermi-level density of states at equal particle number and volume.
-/

open Real

namespace DegenerateFermiGasLowTemperatureFree

/-- For positive tt, g0, g1 and g2, inserting the chemical potential shift dl = −π²·tt²·g1/(6·g0) into the truncated Sommerfeld expression for the free energy gives Fs = −(π²/6)·g0·tt²·(1 + bb·tt²/6). -/
theorem free_energy_to_fourth_order_in_temperature (tt g0 g1 g2 dl Fs bb : ℝ) (htt : 0 < tt) (hg0 : 0 < g0) (hg1 : 0 < g1) (hg2 : 0 < g2)
    (edl : dl = (-π ^ 2) * tt ^ 2 * g1 / (6 * g0))
    (eFs : Fs = (-g0) * dl ^ 2 / 2 - π ^ 2 / 6 * tt ^ 2 * (g0 + g1 * dl) - 7 * π ^ 4 / 360 * tt ^ 4 * g2)
    (ebb : bb = π ^ 2 * (7 * g2 / (10 * g0) - g1 ^ 2 / (2 * g0 ^ 2))) :
    Fs = (-π ^ 2) / 6 * g0 * tt ^ 2 * (1 + bb * tt ^ 2 / 6) := by
  subst ebb eFs edl
  field_simp
  ring

/-- For positive u, aa and mm, π² times the density of states per volume, divided by the wave number kk, equals mm·(1 + 2·aa·u). With u the Fermi energy, this is the thermal mass. -/
theorem thermal_mass_of_nonparabolic_band (u aa mm kk : ℝ) (hu : 0 < u) (haa : 0 < aa) (hmm : 0 < mm)
    (ekk : kk = √(2 * mm * u * (1 + aa * u))) :
    π ^ 2 * deriv (fun u ↦ (√(2 * mm * u * (1 + aa * u))) ^ 3 / (3 * π ^ 2)) u / kk = mm * (1 + 2 * aa * u) := by
  subst ekk
  have hder : HasDerivAt (fun u ↦ (√(2 * mm * u * (1 + aa * u))) ^ 3 / (3 * π ^ 2)) _ u :=
    (((((hasDerivAt_id' _).const_mul (2 * mm)).fun_mul (((hasDerivAt_id' _).const_mul aa).const_add 1)).sqrt (by positivity)).fun_pow 3).div_const (3 * π ^ 2)
  rw [hder.deriv]
  field_simp
  ring

/-- For positive u, aa and mm and nonzero dkk/du, the energy kk/(2·dkk/du) equals u·(1 + aa·u)/(1 + 2·aa·u). With u the Fermi energy, the left side is kk² divided by twice the thermal mass kk·dkk/du, the Fermi energy of a parabolic band with that mass and the same particle density. -/
theorem apparent_parabolic_fermi_energy_of_nonparabolic_band (u aa mm kk : ℝ) (hu : 0 < u) (haa : 0 < aa) (hmm : 0 < mm)
    (hne : 2 * deriv (fun u ↦ √(2 * mm * u * (1 + aa * u))) u ≠ 0)
    (ekk : kk = √(2 * mm * u * (1 + aa * u))) :
    kk / (2 * deriv (fun u ↦ √(2 * mm * u * (1 + aa * u))) u) = u * (1 + aa * u) / (1 + 2 * aa * u) := by
  subst ekk
  have hder : HasDerivAt (fun u ↦ √(2 * mm * u * (1 + aa * u))) _ u :=
    (((hasDerivAt_id' _).const_mul (2 * mm)).fun_mul (((hasDerivAt_id' _).const_mul aa).const_add 1)).sqrt (by positivity)
  rw [hder.deriv]
  field_simp
  rw [Real.sq_sqrt (by positivity)]
  ring

end DegenerateFermiGasLowTemperatureFree
